import Mathlib

/-!
# Cube and inverse cube of the relative gap under a rippled foil

In spatial atomic layer deposition, a curtain of inert gas flows between a flat head and a rippled foil. Assume incompressible Newtonian flow in the lubrication limit, no slip at the walls, a momentarily stationary foil and a fixed pressure difference. The local flux is then proportional to the cube of the gap. Let H = h/h₀ be the local gap h divided by the mean gap h₀. Over whole ripple periods, the flow relative to that under a flat foil is the mean of H³ if the gap varies across the width, and the reciprocal of the mean of 1/H³ if it varies along the flow. The theorems are pointwise algebraic identities for these two averaged quantities. In them, Hs is the value of H at one point, positive because the gap is open, and Hs − 1 is the relative deviation from the mean gap.
-/

open Real

namespace CubeAndInverseCubeOfThe

/-- For a positive relative gap Hs, the cube Hs³ equals the linear part 1 + 3(Hs − 1) plus the remainder (Hs − 1)²(Hs + 2). -/
theorem gap_cube_eq_linear_part_plus_remainder (Hs : ℝ) (hHs : 0 < Hs) :
    Hs ^ 3 = 1 + 3 * (Hs - 1) + (Hs - 1) ^ 2 * (Hs + 2) := by
  ring

/-- For a positive relative gap Hs, the inverse cube 1/Hs³ equals the linear part 1 − 3(Hs − 1) plus the remainder (Hs − 1)²(3Hs² + 2Hs + 1)/Hs³. -/
theorem inverse_gap_cube_eq_linear_part_plus_remainder (Hs : ℝ) (hHs : 0 < Hs) :
    1 / Hs ^ 3 = 1 - 3 * (Hs - 1) + (Hs - 1) ^ 2 * (3 * Hs ^ 2 + 2 * Hs + 1) / Hs ^ 3 := by
  field_simp
  ring

end CubeAndInverseCubeOfThe
